import Mathlib

/-!
# Oxide layer on gallium nitride under simultaneous plasma oxidation and abrasion

A plasma oxidises gallium nitride while a soft abrasive removes the oxide, a uniform layer of thickness x, at the constant rate w (thickness per time). Oxidant has concentration C0 just inside the outer surface and Ci at the nitride. It diffuses through the oxide with diffusivity D and is bound at the nitride by a first-order reaction with rate constant k. The flux is the same at every depth, and Nb is the amount of oxidant bound per unit volume of oxide.

The oxide grows at the rate B/(A + 2x), with A = 2D/k and B = 2·D·C0/Nb, so x changes at the rate B/(A + 2x) − w. For w < B/A the steady thickness is xs = (B/w − A)/2. Small departures from it decay with the relaxation time tauS = B/(2w²); ell = B/(2w) is the length compared with which they must be small.
-/

open Real

namespace OxideLayerOnGalliumNitrideUnder

/-- With the interface concentration Ci = C0/(1 + kx/D), the diffusive flux through the oxide equals the rate at which the reaction binds oxidant at the nitride, per unit area. -/
theorem diffusion_flux_eq_reaction_flux (D k C0 x Ci : ℝ) (hD : 0 < D) (hk : 0 < k) (hC0 : 0 < C0) (hx : 0 < x)
    (eCi : Ci = C0 / (1 + k * x / D)) :
    D * (C0 - Ci) / x = k * Ci := by
  subst eCi
  field_simp
  ring

/-- For the same interface concentration, the oxide growth rate k·Ci/Nb equals B/(A + 2x), with A = 2D/k and B = 2·D·C0/Nb. -/
theorem growth_rate_eq_in_terms_of_thickness (D k C0 Nb x Ci : ℝ) (hD : 0 < D) (hk : 0 < k) (hC0 : 0 < C0) (hNb : 0 < Nb) (hx : 0 < x)
    (eCi : Ci = C0 / (1 + k * x / D)) :
    k * Ci / Nb = 2 * D * C0 / Nb / (2 * D / k + 2 * x) := by
  subst eCi
  field_simp

/-- At the thickness xs, the oxide growth rate equals the abrasion rate w. -/
theorem growth_rate_eq_abrasion_rate_at_steady_thickness (A B w xs : ℝ) (hA : 0 < A) (hB : 0 < B) (hw : 0 < w) (hne : A + 2 * xs ≠ 0)
    (exs : xs = (B / w - A) / 2) :
    B / (A + 2 * xs) = w := by
  subst exs
  grind

/-- The derivative of the growth rate with respect to the oxide thickness, taken at xs, is −1/tauS. -/
theorem deriv_growth_rate_at_steady_thickness (A B w tauS xs : ℝ) (hA : 0 < A) (hB : 0 < B) (hw : 0 < w) (hne : A + 2 * xs ≠ 0)
    (etauS : tauS = B / (2 * w ^ 2)) (exs : xs = (B / w - A) / 2) :
    deriv (fun x ↦ B / (A + 2 * x)) xs = (-1) / tauS := by
  subst exs etauS
  have hder : HasDerivAt (fun x ↦ B / (A + 2 * x)) _ ((B / w - A) / 2) :=
    (hasDerivAt_const _ B).fun_div (((hasDerivAt_id' _).const_mul 2).const_add A) (by positivity)
  rw [hder.deriv]
  grind

/-- The derivative of the steady thickness with respect to the abrasion rate, at fixed A and B, is −tauS. -/
theorem deriv_steady_thickness_wrt_abrasion_rate (A B w tauS : ℝ) (hA : 0 < A) (hB : 0 < B) (hw : 0 < w) (etauS : tauS = B / (2 * w ^ 2)) :
    deriv (fun w ↦ (B / w - A) / 2) w = -tauS := by
  subst etauS
  have hder : HasDerivAt (fun w ↦ (B / w - A) / 2) _ w :=
    (((hasDerivAt_const _ B).fun_div (hasDerivAt_id' _) (by positivity)).sub_const A).div_const 2
  rw [hder.deriv]
  ring

/-- The ratio of the steady thickness xs to the length ell is 1 − wA/B. -/
theorem steady_thickness_div_ell (A B w ell xs : ℝ) (hA : 0 < A) (hB : 0 < B) (hw : 0 < w) (eell : ell = B / (2 * w))
    (exs : xs = (B / w - A) / 2) :
    xs / ell = 1 - w * A / B := by
  subst exs eell
  field_simp

/-- When the abrasion rate equals the bare-surface growth rate B/A, growth minus abrasion at thickness x is −2Bx/(A(A + 2x)). -/
theorem net_rate_when_abrasion_eq_bare_surface_growth (x A B : ℝ) (hx : 0 < x) (hA : 0 < A) (hB : 0 < B) :
    B / (A + 2 * x) - B / A = (-2) * B * x / (A * (A + 2 * x)) := by
  field_simp
  ring

end OxideLayerOnGalliumNitrideUnder
